import Mathlib

/-!
# Gibbs energy and chemical potentials of binary phases, with the lever rule

Components A and B form phases a and b at fixed temperature and pressure, with one mole of atoms in total. Interface and strain energies are left out. The atomic fraction of B is xa in phase a, xb in phase b and z overall; fa and fb are the fractions of all atoms in each phase.

Gibbs energies are per mole of atoms. The derivative theorems use the sample curves u·x³ + v·eˣ for phase a and k·x² + D·e⁻ˣ for phase b, with values Ga at xa and Gb at xb. For phase a alone, nA and nB are the moles of A and B, and xn = nB/(nA + nB).

The last theorem uses the parabolas k(x − p)²/2 for a and k(x − q)²/2 + D for b. There k is the curvature, D the energy offset, p and q are the positions of the minima, and sh = D/(k(q − p)).
-/

open Real

namespace GibbsEnergyAndChemicalPotentialsOf

/-- With the phase amounts given by the lever rule, the B atoms in the two phases add up to the overall fraction z. -/
theorem lever_rule_conserves_component_b (xa xb z fa fb : ℝ) (hxa : 0 < xa) (hxb : 0 < xb) (hz : 0 < z) (hne : xb - xa ≠ 0)
    (efa : fa = (xb - z) / (xb - xa)) (efb : fb = (z - xa) / (xb - xa)) :
    fa * xa + fb * xb = z := by
  subst efb efa
  field_simp
  ring

/-- For the two sample curves, the derivative of the total Gibbs energy with respect to xa, at fixed xb and z, is fa times the difference between the slope of curve a at xa and the slope of the chord joining the two phase points. -/
theorem deriv_two_phase_gibbs_energy_wrt_xa (xa xb z u v k D Ga Gb fa : ℝ) (hxa : 0 < xa) (hxb : 0 < xb) (hz : 0 < z) (hu : 0 < u)
    (hv : 0 < v) (hk : 0 < k) (hD : 0 < D) (hne : xb - xa ≠ 0)
    (eGa : Ga = u * xa ^ 3 + v * exp xa) (eGb : Gb = k * xb ^ 2 + D * exp (-xb))
    (efa : fa = (xb - z) / (xb - xa)) :
    deriv (fun xa ↦ (xb - z) / (xb - xa) * (u * xa ^ 3 + v * exp xa) + (z - xa) / (xb - xa) * (k * xb ^ 2 + D * exp (-xb))) xa = fa * (deriv (fun xa ↦ u * xa ^ 3 + v * exp xa) xa - (Gb - Ga) / (xb - xa)) := by
  subst efa eGb eGa
  have hder1 : HasDerivAt (fun xa ↦ (xb - z) / (xb - xa) * (u * xa ^ 3 + v * exp xa) + (z - xa) / (xb - xa) * (k * xb ^ 2 + D * exp (-xb))) _ xa :=
    (((hasDerivAt_const _ (xb - z)).fun_div ((hasDerivAt_id' _).const_sub xb) hne).fun_mul ((((hasDerivAt_id' _).fun_pow 3).const_mul u).fun_add ((hasDerivAt_id' _).exp.const_mul v))).fun_add ((((hasDerivAt_id' _).const_sub z).fun_div ((hasDerivAt_id' _).const_sub xb) hne).mul_const (k * xb ^ 2 + D * exp (-xb)))
  have hder2 : HasDerivAt (fun xa ↦ u * xa ^ 3 + v * exp xa) _ xa :=
    (((hasDerivAt_id' _).fun_pow 3).const_mul u).fun_add ((hasDerivAt_id' _).exp.const_mul v)
  rw [hder1.deriv, hder2.deriv]
  field_simp
  ring

/-- For a phase with the sample curve G(x) = u·x³ + v·eˣ, the chemical potential of A, which is the derivative of the phase's total Gibbs energy with respect to nA at fixed nB, equals G − x·G′ at x = xn. -/
theorem chemical_potential_a_from_gibbs_curve (u v nA nB xn : ℝ) (hu : 0 < u) (hv : 0 < v) (hnA : 0 < nA) (hnB : 0 < nB)
    (exn : xn = nB / (nA + nB)) :
    deriv (fun nA ↦ (nA + nB) * (u * (nB / (nA + nB)) ^ 3 + v * exp (nB / (nA + nB)))) nA = u * xn ^ 3 + v * exp xn - xn * deriv (fun x ↦ u * x ^ 3 + v * exp x) xn := by
  subst exn
  have hder1 : HasDerivAt (fun nA ↦ (nA + nB) * (u * (nB / (nA + nB)) ^ 3 + v * exp (nB / (nA + nB)))) _ nA :=
    ((hasDerivAt_id' _).add_const nB).fun_mul (((((hasDerivAt_const _ nB).fun_div ((hasDerivAt_id' _).add_const nB) (by positivity)).fun_pow 3).const_mul u).fun_add (((hasDerivAt_const _ nB).fun_div ((hasDerivAt_id' _).add_const nB) (by positivity)).exp.const_mul v))
  have hder2 : HasDerivAt (fun x ↦ u * x ^ 3 + v * exp x) _ (nB / (nA + nB)) :=
    (((hasDerivAt_id' _).fun_pow 3).const_mul u).fun_add ((hasDerivAt_id' _).exp.const_mul v)
  rw [hder1.deriv, hder2.deriv]
  field_simp
  ring

/-- For the same sample curve, the chemical potential of B, which is the derivative of the phase's total Gibbs energy with respect to nB at fixed nA, equals G + (1 − x)·G′ at x = xn. -/
theorem chemical_potential_b_from_gibbs_curve (u v nA nB xn : ℝ) (hu : 0 < u) (hv : 0 < v) (hnA : 0 < nA) (hnB : 0 < nB)
    (exn : xn = nB / (nA + nB)) :
    deriv (fun nB ↦ (nA + nB) * (u * (nB / (nA + nB)) ^ 3 + v * exp (nB / (nA + nB)))) nB = u * xn ^ 3 + v * exp xn + (1 - xn) * deriv (fun x ↦ u * x ^ 3 + v * exp x) xn := by
  subst exn
  have hder1 : HasDerivAt (fun nB ↦ (nA + nB) * (u * (nB / (nA + nB)) ^ 3 + v * exp (nB / (nA + nB)))) _ nB :=
    ((hasDerivAt_id' _).const_add nA).fun_mul (((((hasDerivAt_id' _).fun_div ((hasDerivAt_id' _).const_add nA) (by positivity)).fun_pow 3).const_mul u).fun_add (((hasDerivAt_id' _).fun_div ((hasDerivAt_id' _).const_add nA) (by positivity)).exp.const_mul v))
  have hder2 : HasDerivAt (fun x ↦ u * x ^ 3 + v * exp x) _ (nB / (nA + nB)) :=
    (((hasDerivAt_id' _).fun_pow 3).const_mul u).fun_add ((hasDerivAt_id' _).exp.const_mul v)
  rw [hder1.deriv, hder2.deriv]
  field_simp

/-- For two parabolas of equal curvature, with phase compositions p + sh and q + sh and amounts from the lever rule, the total Gibbs energy is k·sh·(z − p) − k·sh²/2. -/
theorem two_phase_gibbs_energy_of_shifted_parabolas (z k D p q sh : ℝ) (hz : 0 < z) (hk : 0 < k) (hD : 0 < D) (hp : 0 < p) (hq : 0 < q)
    (hne : k * (q - p) ≠ 0) (hne1 : q + sh - (p + sh) ≠ 0) (esh : sh = D / (k * (q - p))) :
    (q + sh - z) / (q + sh - (p + sh)) * k * (p + sh - p) ^ 2 / 2 + (z - (p + sh)) / (q + sh - (p + sh)) * (k * (q + sh - q) ^ 2 / 2 + D) = k * sh * (z - p) - k * sh ^ 2 / 2 := by
  subst esh
  grind

end GibbsEnergyAndChemicalPotentialsOf
